import Mathlib

/-!
# Plane-wave cutoff error of the MP2 energy in the uniform electron gas: algebraic steps

The setting is the MP2 energy omitted by a plane-wave cutoff in the unpolarised uniform electron gas, in atomic units. N electrons occupy a large periodic cube of volume Om; kF is the Fermi wave number and kc the cutoff wave number of the M spatial basis orbitals. The Coulomb matrix element at momentum transfer q is 4π/(Om·q²).

An occupied pair with wave vectors k₁, k₂ has relative momentum (k₁−k₂)/2, of magnitude k. After excitation its relative momentum has magnitude p, and mu is the cosine of the angle between these two relative momenta. The squared momentum transfers are p²+k²−2·p·k·mu (direct) and p²+k²+2·p·k·mu (exchange).

For k₁, k₂ independent and uniform in the Fermi sphere, the projections z₁, z₂ of k₁/kF, k₂/kF on a fixed direction each have probability density ¾(1−z²) on [−1,1]. Their sum is s = z₁+z₂ and their difference is d = z₁−z₂.
-/

open Real

namespace PlaneWaveCutoffErrorOfThe

/-- With N = Om·kF³/(3π²) electrons and M = Om·kc³/(6π²) spatial orbitals, the ratio N/(2M) equals (kF/kc)³. -/
theorem electrons_per_spin_orbital_eq_wave_number_ratio_cubed (kc kF Om : ℝ) (hkc : 0 < kc) (hkF : 0 < kF) (hOm : 0 < Om) :
    Om * kF ^ 3 / (3 * π ^ 2) / (2 * Om * kc ^ 3 / (6 * π ^ 2)) = (kF / kc) ^ 3 := by
  field_simp
  ring

/-- The squared Coulomb prefactor (4π/Om)², the density Om/(2π)³ of points in reciprocal space and the full solid angle 4π multiply to 8/Om. -/
theorem pair_energy_prefactor_eq_eight_div_volume (Om : ℝ) (hOm : 0 < Om) :
    (4 * π / Om) ^ 2 * Om / (2 * π) ^ 3 * 4 * π = 8 / Om := by
  field_simp
  ring

/-- For positive p, k and mu and non-zero denominators, the inverse square of the direct momentum transfer minus that of the exchange momentum transfer equals 4·p·k·mu/((p²+k²)² − 4·p²·k²·mu²). -/
theorem direct_minus_exchange_over_common_denominator (p k mu : ℝ) (hp : 0 < p) (hk : 0 < k) (hmu : 0 < mu)
    (hne : p ^ 2 + k ^ 2 - 2 * p * k * mu ≠ 0)
    (hne1 : (p ^ 2 + k ^ 2) ^ 2 - 4 * p ^ 2 * k ^ 2 * mu ^ 2 ≠ 0) :
    1 / (p ^ 2 + k ^ 2 - 2 * p * k * mu) - 1 / (p ^ 2 + k ^ 2 + 2 * p * k * mu) = 4 * p * k * mu / ((p ^ 2 + k ^ 2) ^ 2 - 4 * p ^ 2 * k ^ 2 * mu ^ 2) := by
  grind

/-- The product of the expressions ¾(1−z²) at z₁ = (s+d)/2 and z₂ = (s−d)/2, times the Jacobian factor ½, equals (9/32)·[1 − (s²+d²)/2 + (s²−d²)²/16]. -/
theorem projection_density_product_in_sum_and_difference (s d : ℝ) :
    9 / 32 * (1 - ((s + d) / 2) ^ 2) * (1 - ((s - d) / 2) ^ 2) = 9 / 32 * (1 - (s ^ 2 + d ^ 2) / 2 + (s ^ 2 - d ^ 2) ^ 2 / 16) := by
  ring

end PlaneWaveCutoffErrorOfThe
